import Mathlib

/-!
# Dirac–Coulomb quantum defect and the first correction to its fine-structure difference

An electron of mass m is bound to a fixed point nucleus of charge number Z, without radiative corrections; ħ = c = 1 and a = Zα < 1. For principal quantum number n and orbital quantum number l (1 ≤ l < n), the levels j = l ∓ ½ have k = l and k = l + 1, respectively. The Dirac energy is E = m/√(1 + x), where x = a²/ν² and ν = n − k + √(k² − a²). The apparent quantum defect μ is defined by E − m = −ma²/[2(n − μ)²]. At weak coupling, the defect difference μ(k = l) − μ(k = l + 1) is a²/[2l(l + 1)]·[1 + a²Cₙ + O(a⁴)], with Cₙ = (3l² + 3l + 1)/[4l²(l + 1)²] − 3/(8n²). This expansion is taken as given; Cs denotes Cₙ. The theorems treat n and l as real numbers.
-/

open Real

namespace DiracCoulombQuantumDefectAndThe

/-- For x > 0 and a nonzero denominator, the expression x/[2(1 − 1/√(1 + x))], which is (n − μ)²/ν² by the definition of the quantum defect, equals (1 + x + √(1 + x))/2. -/
theorem squared_effective_quantum_number_ratio_closed_form (x : ℝ) (hx : 0 < x) (hne : 2 * (1 - 1 / √(1 + x)) ≠ 0) :
    x / (2 * (1 - 1 / √(1 + x))) = (1 + x + √(1 + x)) / 2 := by
  grind

/-- For positive n and l, the n-independent part of the correction coefficient, Cₙ + 3/(8n²), minus 3/[4(l + 1)²] equals (3l + 1)/[4l²(l + 1)²]. -/
theorem excess_of_n_independent_part_of_correction_coefficient (n l Cs : ℝ) (hn : 0 < n) (hl : 0 < l)
    (eCs : Cs = (3 * l ^ 2 + 3 * l + 1) / (4 * l ^ 2 * (l + 1) ^ 2) - 3 / (8 * n ^ 2)) :
    Cs + 3 / (8 * n ^ 2) - 3 / (4 * (l + 1) ^ 2) = (3 * l + 1) / (4 * l ^ 2 * (l + 1) ^ 2) := by
  subst eCs
  field_simp
  ring

/-- For the nf series (l = 3), the correction coefficient Cₙ equals 37/576 − 3/(8n²). -/
theorem correction_coefficient_for_f_series (n : ℝ) (hn : 0 < n) :
    (3 * 3 ^ 2 + 3 * 3 + 1) / (4 * 3 ^ 2 * (3 + 1) ^ 2) - 3 / (8 * n ^ 2) = 37 / 576 - 3 / (8 * n ^ 2) := by
  ring

end DiracCoulombQuantumDefectAndThe
